import Mathlib

/-!
# Self-limited and continuous growth in atomic layer deposition

In atomic layer deposition, precursor molecules strike the surface at constant flux Jsym during a dose of duration td. Of nsym initially free sites per area, a fraction cov is occupied. A molecule deposits one atom, blocking a site, with probability als·(1−cov), or without blocking with probability bes; each atom adds film volume Oms. The thickness gained per cycle is g = G(1−exp(−td/τ)) + r·td, with G = nsym·Oms, τ = nsym/(als·Jsym) and r = bes·Jsym·Oms. The reduced dose is z = td/τ.

For doses 0, t, 2t, 3t, the successive increments of g are a1, a2, a3. With a second site population (saturated gain G′, saturation time τ′), the increments up to dose 4t are n1, n2, n3, n4, the k-th being A1·x^(k−1)+A2·xp^(k−1)+cs, where x = exp(−t/τ), xp = exp(−t/τ′), A1 = G(1−x), A2 = G′(1−xp) and cs = r·t.
-/

open Real

namespace SelfLimitedAndContinuousGrowthIn

/-- The coverage cov = 1 − exp(−als·Jsym·td/nsym) satisfies the site balance: nsym times its derivative with respect to the dose duration td equals als·Jsym·(1 − cov). -/
theorem coverage_satisfies_site_balance (td als Jsym nsym cov : ℝ) (htd : 0 < td) (hals : 0 < als) (hJsym : 0 < Jsym)
    (hnsym : 0 < nsym) (ecov : cov = 1 - exp ((-als) * Jsym * td / nsym)) :
    nsym * deriv (fun td ↦ 1 - exp ((-als) * Jsym * td / nsym)) td = als * Jsym * (1 - cov) := by
  subst ecov
  have hder : HasDerivAt (fun td ↦ 1 - exp ((-als) * Jsym * td / nsym)) _ td :=
    (((hasDerivAt_id' _).const_mul ((-als) * Jsym)).div_const nsym).exp.const_sub 1
  rw [hder.deriv]
  field_simp
  ring

/-- The continuous growth rate r times the saturation time τ, divided by the self-limited gain G, equals the ratio bes/als of the two reaction probabilities. -/
theorem growth_ratio_eq_reaction_probability_ratio (als bes Jsym nsym Oms : ℝ) (hals : 0 < als) (hbes : 0 < bes) (hJsym : 0 < Jsym)
    (hnsym : 0 < nsym) (hOms : 0 < Oms) :
    bes * Jsym * Oms * (nsym / (als * Jsym)) / (nsym * Oms) = bes / als := by
  field_simp

/-- With D = a1 + a3 − 2·a2, the numerator a1·a3 − a2² of the three-dose formula (a1·a3 − a2²)/D for the continuous gain per interval equals a1·D − (a1 − a2)². -/
theorem three_dose_numerator_via_first_increment (a1 a2 a3 : ℝ) (ha1 : 0 < a1) (ha2 : 0 < a2) (ha3 : 0 < a3) :
    a1 * (a1 + a3 - 2 * a2) - (a1 - a2) ^ 2 = a1 * a3 - a2 ^ 2 := by
  ring

/-- With D = a1 + a3 − 2·a2, the numerator a1·a3 − a2² of the three-dose formula also equals a3·D − (a2 − a3)². -/
theorem three_dose_numerator_via_last_increment (a1 a2 a3 : ℝ) (ha1 : 0 < a1) (ha2 : 0 < a2) (ha3 : 0 < a3) :
    a3 * (a1 + a3 - 2 * a2) - (a2 - a3) ^ 2 = a1 * a3 - a2 ^ 2 := by
  ring

/-- For two site populations, the three-dose formula (n1·n3 − n2²)/(n1 + n3 − 2·n2) returns the true continuous gain per interval cs plus the term A1·A2·(x − xp)²/(A1·(1 − x)² + A2·(1 − xp)²), provided the denominators are nonzero. -/
theorem apparent_continuous_gain_for_two_populations (cs A1 A2 x xp n1 n2 n3 : ℝ) (hcs : 0 < cs) (hA1 : 0 < A1) (hA2 : 0 < A2) (hx : 0 < x)
    (hxp : 0 < xp) (hne : n1 + n3 - 2 * n2 ≠ 0)
    (hne1 : A1 * (1 - x) ^ 2 + A2 * (1 - xp) ^ 2 ≠ 0) (en1 : n1 = A1 + A2 + cs)
    (en2 : n2 = A1 * x + A2 * xp + cs) (en3 : n3 = A1 * x ^ 2 + A2 * xp ^ 2 + cs) :
    (n1 * n3 - n2 ^ 2) / (n1 + n3 - 2 * n2) = cs + A1 * A2 * (x - xp) ^ 2 / (A1 * (1 - x) ^ 2 + A2 * (1 - xp) ^ 2) := by
  subst en3 en2 en1
  grind

/-- For two site populations, the fourth-dose residual n4 − n3 + (n2 − n3)²/(n1 − n2) equals −B·B′·(x − xp)²/(B + B′), where B = A1·(1 − x) and B′ = A2·(1 − xp), provided the denominators are nonzero. -/
theorem fourth_dose_residual_for_two_populations (cs A1 A2 x xp n1 n2 n3 n4 : ℝ) (hcs : 0 < cs) (hA1 : 0 < A1) (hA2 : 0 < A2) (hx : 0 < x)
    (hxp : 0 < xp) (hne : n1 - n2 ≠ 0) (hne1 : A1 * (1 - x) + A2 * (1 - xp) ≠ 0)
    (en1 : n1 = A1 + A2 + cs) (en2 : n2 = A1 * x + A2 * xp + cs)
    (en3 : n3 = A1 * x ^ 2 + A2 * xp ^ 2 + cs) (en4 : n4 = A1 * x ^ 3 + A2 * xp ^ 3 + cs) :
    n4 - n3 + (n2 - n3) ^ 2 / (n1 - n2) = (-A1) * (1 - x) * A2 * (1 - xp) * (x - xp) ^ 2 / (A1 * (1 - x) + A2 * (1 - xp)) := by
  subst en4 en3 en2 en1
  field_simp
  ring

/-- For z > 0, the reduced dose divided by the coverage, z/(1 − exp(−z)), has the derivative (1 − (1 + z)·exp(−z))/(1 − exp(−z))² with respect to z. -/
theorem deriv_reduced_dose_over_coverage (z : ℝ) (hz : 0 < z) (hne : 1 - exp (-z) ≠ 0) (hne1 : (1 - exp (-z)) ^ 2 ≠ 0) :
    deriv (fun z ↦ z / (1 - exp (-z))) z = (1 - (1 + z) * exp (-z)) / (1 - exp (-z)) ^ 2 := by
  have hder : HasDerivAt (fun z ↦ z / (1 - exp (-z))) _ z :=
    (hasDerivAt_id' _).fun_div ((hasDerivAt_id' _).fun_neg.exp.const_sub 1) hne
  rw [hder.deriv]
  ring

end SelfLimitedAndContinuousGrowthIn
